import Mathlib

/-!
# Sensitivity of the estimate of (Zα)² to the 3p and 3d fine-structure intervals of Li²⁺

A Dirac particle is bound to a fixed point charge, as a model of Li²⁺, with coupling y = (Zα)². P is the frequency interval between 3p₃/₂ and 3p₁/₂, and Q is that between 3d₅/₂ and 3d₃/₂. Expanding the levels to sixth order in Zα gives P/Q = 3 + (17/12)y + O(y²). Dropping the O(y²) terms gives the estimate of y, yPQ = (12/17)(P/Q − 3), which the theorems take as a premise. APQ denotes the factor (P/Q)/(P/Q − 3). P and Q are positive, P/Q ≠ 3 and yPQ ≠ 0. The theorems give the logarithmic derivatives of the estimate with respect to each interval, that is, the factors by which a small relative error in that interval carries over to the relative error of the estimate.
-/

open Real

namespace SensitivityOfTheEstimateOfZ

/-- At fixed 3d interval Q, the logarithmic derivative of the estimate yPQ with respect to the 3p interval P, (P/yPQ)·∂yPQ/∂P, equals APQ. -/
theorem log_derivative_of_coupling_estimate_wrt_3p_interval (P Q APQ yPQ : ℝ) (hP : 0 < P) (hQ : 0 < Q) (hne : P / Q - 3 ≠ 0) (hne1 : yPQ ≠ 0)
    (eAPQ : APQ = P / Q / (P / Q - 3)) (eyPQ : yPQ = 12 / 17 * (P / Q - 3)) :
    P * deriv (fun P ↦ 12 / 17 * (P / Q - 3)) P / yPQ = APQ := by
  subst eyPQ eAPQ
  have hder : HasDerivAt (fun P ↦ 12 / 17 * (P / Q - 3)) _ P :=
    (((hasDerivAt_id' _).div_const Q).sub_const 3).const_mul (12 / 17)
  rw [hder.deriv]
  field_simp

/-- At fixed 3p interval P, the logarithmic derivative of the estimate yPQ with respect to the 3d interval Q, (Q/yPQ)·∂yPQ/∂Q, equals −APQ. -/
theorem log_derivative_of_coupling_estimate_wrt_3d_interval (P Q APQ yPQ : ℝ) (hP : 0 < P) (hQ : 0 < Q) (hne : P / Q - 3 ≠ 0) (hne1 : yPQ ≠ 0)
    (eAPQ : APQ = P / Q / (P / Q - 3)) (eyPQ : yPQ = 12 / 17 * (P / Q - 3)) :
    Q * deriv (fun Q ↦ 12 / 17 * (P / Q - 3)) Q / yPQ = -APQ := by
  subst eyPQ eAPQ
  have hder : HasDerivAt (fun Q ↦ 12 / 17 * (P / Q - 3)) _ Q :=
    (((hasDerivAt_const _ P).fun_div (hasDerivAt_id' _) (by positivity)).sub_const 3).const_mul (12 / 17)
  rw [hder.deriv]
  field_simp
  ring

end SensitivityOfTheEstimateOfZ
